import Mathlib

/-!
# Current decay by electron trapping in an oxide at constant voltage

Electrons tunnel through an oxide at constant voltage; a small fraction stays in traps far from full. With n trapped electrons per area, the cathode field E falls by ks·n, and dn/dt = cs·J, where J is the current density and cs is capture cross section times traps per area over elementary charge. Injection follows the Fowler–Nordheim law J = Gs·E²·exp(−Bs/E). Es is the cathode field (in the time-dependent solution, its initial value). Replacing ln J by its tangent in E, of slope γ, gives J = Js·exp(−bs·n), with initial current density Js and bs = γ·ks. With traps empty at time t = 0, J = Js/(1 + bs·cs·Js·t). A change of conditions multiplies Js by ps, bs by bes and cs by kas; rs = ps·bes·kas. The variable u = bs·cs·Js·t is time in units of the baseline current's halving time. All variables are positive.
-/

open Real

namespace CurrentDecayByElectronTrappingIn

/-- The derivative of the logarithm of the Fowler–Nordheim current density with respect to the cathode field Es is 2/Es + Bs/Es². -/
theorem slope_of_log_fowler_nordheim_current (Gs Bs Es : ℝ) (hGs : 0 < Gs) (hBs : 0 < Bs) (hEs : 0 < Es) :
    deriv (fun Es ↦ log (Gs * Es ^ 2 * exp ((-Bs) / Es))) Es = 2 / Es + Bs / Es ^ 2 := by
  have hder : HasDerivAt (fun Es ↦ log (Gs * Es ^ 2 * exp ((-Bs) / Es))) _ Es :=
    ((((hasDerivAt_id' _).fun_pow 2).const_mul Gs).fun_mul ((hasDerivAt_const _ (-Bs)).fun_div (hasDerivAt_id' _) (by positivity)).exp).log (by positivity)
  rw [hder.deriv]
  field_simp
  ring

/-- The trapped electron number per area n = ln(1 + bs·cs·Js·t)/bs has time derivative cs times the current density Js/(1 + bs·cs·Js·t). -/
theorem logarithmic_charge_growth_rate (t bs cs Js : ℝ) (ht : 0 < t) (hbs : 0 < bs) (hcs : 0 < cs) (hJs : 0 < Js) :
    deriv (fun t ↦ log (1 + bs * cs * Js * t) / bs) t = cs * Js / (1 + bs * cs * Js * t) := by
  have hder : HasDerivAt (fun t ↦ log (1 + bs * cs * Js * t) / bs) _ t :=
    ((((hasDerivAt_id' _).const_mul (bs * cs * Js)).const_add 1).log (by positivity)).div_const bs
  rw [hder.deriv]
  field_simp

/-- When Js, bs and cs are multiplied by ps, bes and kas in the current density Js/(1 + bs·cs·Js·t), the ratio of changed to baseline current at equal times is ps·(1 + u)/(1 + ps·bes·kas·u), where u = bs·cs·Js·t. -/
theorem changed_to_baseline_current_ratio (t bs cs Js ps bes kas : ℝ) (ht : 0 < t) (hbs : 0 < bs) (hcs : 0 < cs) (hJs : 0 < Js)
    (hps : 0 < ps) (hbes : 0 < bes) (hkas : 0 < kas) :
    ps * Js / (1 + bes * bs * kas * cs * ps * Js * t) / (Js / (1 + bs * cs * Js * t)) = ps * (1 + bs * cs * Js * t) / (1 + ps * bes * kas * bs * cs * Js * t) := by
  field_simp

/-- The current ratio ps·(1 + u)/(1 + rs·u) has derivative ps·(1 − rs)/(1 + rs·u)² with respect to the scaled time u. -/
theorem derivative_of_current_ratio (u ps rs : ℝ) (hu : 0 < u) (hps : 0 < ps) (hrs : 0 < rs) :
    deriv (fun u ↦ ps * (1 + u) / (1 + rs * u)) u = ps * (1 - rs) / (1 + rs * u) ^ 2 := by
  have hder : HasDerivAt (fun u ↦ ps * (1 + u) / (1 + rs * u)) _ u :=
    (((hasDerivAt_id' _).const_add 1).const_mul ps).fun_div (((hasDerivAt_id' _).const_mul rs).const_add 1) (by positivity)
  rw [hder.deriv]
  ring

/-- The expression ln[(1 + rs·u)/(1 + u)], which is the changed minus the baseline value of the product bs·n, has derivative (rs − 1)/((1 + u)(1 + rs·u)) with respect to the scaled time u. -/
theorem derivative_of_scaled_charge_difference (u rs : ℝ) (hu : 0 < u) (hrs : 0 < rs) :
    deriv (fun u ↦ log ((1 + rs * u) / (1 + u))) u = (rs - 1) / ((1 + u) * (1 + rs * u)) := by
  have hder : HasDerivAt (fun u ↦ log ((1 + rs * u) / (1 + u))) _ u :=
    ((((hasDerivAt_id' _).const_mul rs).const_add 1).fun_div ((hasDerivAt_id' _).const_add 1) (by positivity)).log (by positivity)
  rw [hder.deriv]
  field_simp
  ring

/-- Let A = exp(Bs/Es) + Gs·Bs·ks·cs·t, with Es the initial cathode field and ln A ≠ 0. The field E = Bs/ln A has time derivative −ks·cs·Gs·E²/A. -/
theorem field_decay_rate_for_full_fowler_nordheim_law (t cs Gs Bs Es ks : ℝ) (ht : 0 < t) (hcs : 0 < cs) (hGs : 0 < Gs) (hBs : 0 < Bs)
    (hEs : 0 < Es) (hks : 0 < ks) (hne : log (exp (Bs / Es) + Gs * Bs * ks * cs * t) ≠ 0) :
    deriv (fun t ↦ Bs / log (exp (Bs / Es) + Gs * Bs * ks * cs * t)) t = (-ks) * cs * Gs * (Bs / log (exp (Bs / Es) + Gs * Bs * ks * cs * t)) ^ 2 / (exp (Bs / Es) + Gs * Bs * ks * cs * t) := by
  have hder : HasDerivAt (fun t ↦ Bs / log (exp (Bs / Es) + Gs * Bs * ks * cs * t)) _ t :=
    (hasDerivAt_const _ Bs).fun_div ((((hasDerivAt_id' _).const_mul (Gs * Bs * ks * cs)).const_add (exp (Bs / Es))).log (by positivity)) hne
  rw [hder.deriv]
  ring

end CurrentDecayByElectronTrappingIn
